import Mathlib

/-!
# Programming slope of a charge-trap cell with leakage to the gate

A charge-trap memory cell is programmed by gate pulses of equal length that each add the same net charge, in the limit of small steps. Electrons enter a sheet of trapped charge from the channel, and some leak from it to the gate. The slope is the derivative of the threshold voltage with respect to the pulse gate voltage.

The equivalent oxide thickness is dt from channel to sheet and dg from sheet to gate. The magnitudes of the electron current densities from channel to sheet and from sheet to gate have the derivatives gt and gb, each with respect to the oxide-equivalent field on its own side. Their ratio is rho = gb/gt.

In the Fowler–Nordheim model, a current density is a constant prefactor times x² exp(−b/x), where x is the oxide-equivalent field on its side and b is a constant with the unit of a field.
-/

open Real

namespace ProgrammingSlopeOfAChargeTrap

/-- The slope in the form 1/(1 + ((dt + dg)/dg) · gb/(gt − gb)) equals (gt − gb)/(gt + (dt/dg) · gb). -/
theorem slope_eq_ratio_of_current_derivatives (dt dg gt gb : ℝ) (hdt : 0 < dt) (hdg : 0 < dg) (hgt : 0 < gt) (hgb : 0 < gb)
    (hne : 1 + (dt + dg) / dg * gb / (gt - gb) ≠ 0) (hne1 : gt - gb ≠ 0) :
    1 / (1 + (dt + dg) / dg * gb / (gt - gb)) = (gt - gb) / (gt + dt / dg * gb) := by
  grind

/-- At fixed dt and rho, the derivative of the slope (1 − rho)/(1 + (dt/dg) · rho) with respect to the gate-side equivalent oxide thickness dg is (1 − rho) · rho · dt/(dg + rho · dt)². -/
theorem deriv_slope_wrt_gate_side_thickness (dt dg rho : ℝ) (hdt : 0 < dt) (hdg : 0 < dg) (hrho : 0 < rho) :
    deriv (fun dg ↦ (1 - rho) / (1 + dt / dg * rho)) dg = (1 - rho) * rho * dt / (dg + rho * dt) ^ 2 := by
  have hder : HasDerivAt (fun dg ↦ (1 - rho) / (1 + dt / dg * rho)) _ dg :=
    (hasDerivAt_const _ (1 - rho)).fun_div ((((hasDerivAt_const _ dt).fun_div (hasDerivAt_id' _) (by positivity)).mul_const rho).const_add 1) (by positivity)
  rw [hder.deriv]
  field_simp
  ring

/-- The derivative of the Fowler–Nordheim expression x² exp(−b/x) with respect to the field x is the expression itself times 2/x + b/x². -/
theorem deriv_fowler_nordheim_wrt_field (x b : ℝ) (hx : 0 < x) (hb : 0 < b) :
    deriv (fun x ↦ x ^ 2 * exp ((-b) / x)) x = x ^ 2 * exp ((-b) / x) * (2 / x + b / x ^ 2) := by
  have hder : HasDerivAt (fun x ↦ x ^ 2 * exp ((-b) / x)) _ x :=
    ((hasDerivAt_id' _).fun_pow 2).fun_mul ((hasDerivAt_const _ (-b)).fun_div (hasDerivAt_id' _) (by positivity)).exp
  rw [hder.deriv]
  field_simp
  ring

end ProgrammingSlopeOfAChargeTrap
